import Mathlib

/-!
# Floor and mouth growth in pulse-reverse plating of a via

In each cycle of pulse-reverse plating, a forward phase deposits metal in a via and a reverse phase dissolves some of it. All current drives this one reaction, and the metal has the same molar volume everywhere, so net growth (volume per unit area and cycle) is proportional to forward minus reverse charge per unit area. The floor-to-mouth ratio of these charges is a in the forward phase and b in the reverse phase. At the mouth, q is the reverse charge divided by the forward charge. Mouth and floor have equal net growth at the balancing ratio q = (1 − a)/(1 − b). At a point on the wall, w sets the local charges relative to those at the mouth: 1 − (1 − a)w in the forward phase and 1 − (1 − b)w² in the reverse phase.
-/

open Real

namespace FloorAndMouthGrowthInPulse

/-- With a and b held fixed, the floor-to-mouth ratio of net growth, (a − qb)/(1 − q), has the derivative (a − b)/(1 − q)² with respect to q. -/
theorem deriv_floor_to_mouth_growth_ratio (a b q : ℝ) (ha : 0 < a) (hb : 0 < b) (hq : 0 < q) (hne : 1 - q ≠ 0)
    (hne1 : (1 - q) ^ 2 ≠ 0) :
    deriv (fun q ↦ (a - q * b) / (1 - q)) q = (a - b) / (1 - q) ^ 2 := by
  have hder : HasDerivAt (fun q ↦ (a - q * b) / (1 - q)) _ q :=
    (((hasDerivAt_id' _).mul_const b).const_sub a).fun_div ((hasDerivAt_id' _).const_sub 1) hne
  rw [hder.deriv]
  ring

/-- At the balancing ratio, the charge passed at the mouth in both directions, divided by the net charge kept there, is (2 − a − b)/(a − b). -/
theorem passed_to_net_charge_at_balance (a b : ℝ) (ha : 0 < a) (hb : 0 < b) (hne : 1 - (1 - a) / (1 - b) ≠ 0) (hne1 : 1 - b ≠ 0)
    (hne2 : a - b ≠ 0) :
    (1 + (1 - a) / (1 - b)) / (1 - (1 - a) / (1 - b)) = (2 - a - b) / (a - b) := by
  grind

/-- At the balancing ratio, the net charge per unit area at the wall point, divided by the forward charge per unit area at the mouth, is the mouth's own value (a − b)/(1 − b) minus (1 − a)(w − w²). -/
theorem wall_net_charge_at_balance (a b w : ℝ) (ha : 0 < a) (hb : 0 < b) (hw : 0 < w) (hne : 1 - b ≠ 0) :
    1 - (1 - a) * w - (1 - a) / (1 - b) * (1 - (1 - b) * w ^ 2) = (a - b) / (1 - b) - (1 - a) * (w - w ^ 2) := by
  field_simp
  ring

end FloorAndMouthGrowthInPulse
